import Mathlib

/-!
# Thermal conductivity and Lorenz ratio with a broadened energy delta function

Independent electrons move in a static potential. In the Kubo formula, the delta function of the energy difference between two states is replaced by a peak of finite width.

k0, k1 and k2 are the transport coefficients weighted with the power 0, 1 and 2 of the pair's mean energy minus the chemical potential μ. The thermal conductivity is (k2 − k1²/k0)/(e²T). sh is an energy added to μ in the heat current only, not in the Fermi functions.

The normalized Lorenz ratio is κ/(σT) divided by its Wiedemann–Franz value (π²/3)(k_B/e)². For an energy-independent conductivity, two forms are taken as given:
• Gaussian peak, to second order: 1 + bb·dd², with dd the standard deviation and bb = 1/(4π²(k_BT)²).
• Lorentzian peak, Drude model with relaxation time τ: 1 + bb·dd, with dd the half-width and bb = (ħ/τ)/(4π²(k_BT)²).
-/

open Real

namespace ThermalConductivityAndLorenzRatioWith

/-- The combination k2 − k1²/k0 keeps its value when k1 is replaced by k1 − sh·k0 and k2 by k2 − 2·sh·k1 + sh²·k0, the coefficients after the shift of μ in the heat current. -/
theorem thermal_conductivity_combination_invariant_under_heat_current_shift (k0 k1 k2 sh : ℝ) (hk0 : 0 < k0) (hk1 : 0 < k1) (hk2 : 0 < k2) (hsh : 0 < sh) :
    k2 - 2 * sh * k1 + sh ^ 2 * k0 - (k1 - sh * k0) ^ 2 / k0 = k2 - k1 ^ 2 / k0 := by
  field_simp
  ring

/-- For the second-order Gaussian form of the normalized Lorenz ratio, four times the value at width dd minus the value at width 2·dd, divided by three, equals 1. -/
theorem gaussian_two_width_combination_of_normalized_lorenz_ratio_eq_one (bb dd : ℝ) (hbb : 0 < bb) (hdd : 0 < dd) :
    (4 * (1 + bb * dd ^ 2) - (1 + bb * (2 * dd) ^ 2)) / 3 = 1 := by
  ring

/-- For the Lorentzian form of the normalized Lorenz ratio, twice the value at half-width dd minus the value at half-width 2·dd equals 1. -/
theorem lorentzian_two_width_combination_of_normalized_lorenz_ratio_eq_one (bb dd : ℝ) (hbb : 0 < bb) (hdd : 0 < dd) :
    2 * (1 + bb * dd) - (1 + bb * 2 * dd) = 1 := by
  ring

end ThermalConductivityAndLorenzRatioWith
